import Mathlib

/-!
# Silicon growth and etching in SiCl₄ with site saturation

Silicon grows from SiCl₄ at partial pressure P and is also etched by it, at fixed temperature and hydrogen pressure. The net growth rate is deposition minus etching. Etching is taken as b·P², deposition as a·P (linear law) or, with a finite number of growth sites, as a·P/(1 + K·P).

A fraction th of the sites is occupied. Free sites fill at the rate ka·P·(1 − th), and incorporation clears occupied ones at the rate kr·th; desorption is neglected. g is the thickness grown when every site incorporates once, so a = g·ka and K = ka/kr.

Pz is the nonzero pressure at which the net rate vanishes, x = P/Pz, and kap = K·Pz. f is the net rate divided by a·Pz, and dd is the fraction by which the net rate at Pz/2 falls short of a·Pz/4.
-/

open Real

namespace SiliconGrowthAndEtchingInSicl

/-- Under the linear deposition law, the derivative of the net growth rate with respect to pressure is zero at P = a/(2b), half the threshold pressure a/b. -/
theorem linear_law_rate_stationary_at_half_threshold (a b : ℝ) (ha : 0 < a) (hb : 0 < b) :
    deriv (fun P ↦ a * P - b * P ^ 2) (a / (2 * b)) = 0 := by
  have hder : HasDerivAt (fun P ↦ a * P - b * P ^ 2) _ (a / (2 * b)) :=
    ((hasDerivAt_id' _).const_mul a).fun_sub (((hasDerivAt_id' _).fun_pow 2).const_mul b)
  rw [hder.deriv]
  grind

/-- Under the linear deposition law, the net growth rate at P = a/(2b) is a²/(4b). -/
theorem linear_law_rate_at_stationary_pressure (a b : ℝ) (ha : 0 < a) (hb : 0 < b) :
    a * (a / (2 * b)) - b * (a / (2 * b)) ^ 2 = a ^ 2 / (4 * b) := by
  field_simp
  ring

/-- Under the linear deposition law, deposition and etching cancel at the pressure P = a/b. -/
theorem linear_law_rate_zero_at_threshold (a b : ℝ) (ha : 0 < a) (hb : 0 < b) :
    a * (a / b) - b * (a / b) ^ 2 = 0 := by
  field_simp
  ring

/-- At the occupied fraction th = ka·P/(kr + ka·P), free sites fill as fast as incorporation clears occupied ones. -/
theorem site_occupation_balances_filling_and_incorporation (P ka kr th : ℝ) (hP : 0 < P) (hka : 0 < ka) (hkr : 0 < kr)
    (eth : th = ka * P / (kr + ka * P)) :
    ka * P * (1 - th) = kr * th := by
  subst eth
  field_simp
  ring

/-- With this occupied fraction, the deposition rate g·kr·th equals g·ka·P/(1 + (ka/kr)·P). -/
theorem deposition_rate_with_site_saturation (P ka kr g th : ℝ) (hP : 0 < P) (hka : 0 < ka) (hkr : 0 < kr) (hg : 0 < g)
    (eth : th = ka * P / (kr + ka * P)) :
    g * kr * th = g * ka * P / (1 + ka / kr * P) := by
  subst eth
  field_simp

/-- At fixed P, a and b, the derivative of the net growth rate with respect to K at K = 0 is −a·P². -/
theorem first_order_effect_of_saturation_on_rate (a b P : ℝ) (ha : 0 < a) (hb : 0 < b) (hP : 0 < P) (hne : 1 + 0 * P ≠ 0) :
    deriv (fun K ↦ a * P / (1 + K * P) - b * P ^ 2) 0 = (-a) * P ^ 2 := by
  have hder : HasDerivAt (fun K ↦ a * P / (1 + K * P) - b * P ^ 2) _ 0 :=
    ((hasDerivAt_const _ (a * P)).fun_div (((hasDerivAt_id' _).mul_const P).const_add 1) (by positivity)).sub_const (b * P ^ 2)
  rw [hder.deriv]
  ring

/-- At the fixed pressure a/(2b), the derivative of the net growth rate with respect to K at K = 0 is −a/b times the linear law's maximum rate a²/(4b). -/
theorem first_order_effect_of_saturation_at_linear_law_maximum (a b : ℝ) (ha : 0 < a) (hb : 0 < b) (hne : 1 + 0 * (a / (2 * b)) ≠ 0) :
    deriv (fun K ↦ a * (a / (2 * b)) / (1 + K * (a / (2 * b))) - b * (a / (2 * b)) ^ 2) 0 = (-(a ^ 2 / (4 * b))) * (a / b) := by
  have hder : HasDerivAt (fun K ↦ a * (a / (2 * b)) / (1 + K * (a / (2 * b))) - b * (a / (2 * b)) ^ 2) _ 0 :=
    ((hasDerivAt_const _ (a * (a / (2 * b)))).fun_div (((hasDerivAt_id' _).mul_const (a / (2 * b))).const_add 1) (by positivity)).sub_const (b * (a / (2 * b)) ^ 2)
  rw [hder.deriv]
  ring

/-- With the etching coefficient set to a/(Pz·(1 + K·Pz)), the net growth rate at pressure x·Pz is a·Pz times x/(1 + K·Pz·x) − x²/(1 + K·Pz). -/
theorem saturated_rate_scaled_by_slope_and_crossing (x a K Pz : ℝ) (hx : 0 < x) (ha : 0 < a) (hK : 0 < K) (hPz : 0 < Pz) :
    a * (x * Pz) / (1 + K * (x * Pz)) - a / (Pz * (1 + K * Pz)) * (x * Pz) ^ 2 = a * Pz * (x / (1 + K * Pz * x) - x ^ 2 / (1 + K * Pz)) := by
  field_simp

/-- The scaled net rate f is the parabola x(1 − x) multiplied by the factor 1 − kap²·x/((1 + kap)(1 + kap·x)). -/
theorem scaled_rate_as_corrected_parabola (x kap f : ℝ) (hx : 0 < x) (hkap : 0 < kap)
    (ef : f = x / (1 + kap * x) - x ^ 2 / (1 + kap)) :
    f = x * (1 - x) * (1 - kap ^ 2 * x / ((1 + kap) * (1 + kap * x))) := by
  subst ef
  field_simp
  ring

/-- At fixed x, the derivative of the scaled net rate with respect to kap is zero at kap = 0. -/
theorem scaled_rate_has_no_first_order_saturation_term (x : ℝ) (hx : 0 < x) (hne : 1 + 0 * x ≠ 0) :
    deriv (fun kap ↦ x / (1 + kap * x) - x ^ 2 / (1 + kap)) 0 = 0 := by
  have hder : HasDerivAt (fun kap ↦ x / (1 + kap * x) - x ^ 2 / (1 + kap)) _ 0 :=
    ((hasDerivAt_const _ x).fun_div (((hasDerivAt_id' _).mul_const x).const_add 1) (by positivity)).fun_sub ((hasDerivAt_const _ (x ^ 2)).fun_div ((hasDerivAt_id' _).const_add 1) (by positivity))
  rw [hder.deriv]
  ring

/-- In the condition 2x(1 + kap·x)² = 1 + kap for the maximum of the scaled rate, the left side exceeds the right side by kap²/4 at x = 1/2. -/
theorem maximum_condition_mismatch_at_half_crossing (kap : ℝ) (hkap : 0 < kap) :
    2 * (1 / 2) * (1 + kap * (1 / 2)) ^ 2 - 1 - kap = kap ^ 2 / 4 := by
  ring

/-- At half the crossing pressure, the net growth rate with site saturation falls short of a·Pz/4 by the fraction kap²/((1 + kap)(2 + kap)). -/
theorem rate_shortfall_at_half_crossing (kap dd : ℝ) (hkap : 0 < kap) (edd : dd = kap ^ 2 / ((1 + kap) * (2 + kap))) :
    1 - 4 * (1 / 2 / (1 + kap * (1 / 2)) - (1 / 2) ^ 2 / (1 + kap)) = dd := by
  subst edd
  field_simp
  ring

end SiliconGrowthAndEtchingInSicl
